import Mathlib

/-!
# Feynman and Coulomb gauge kernels for one-photon exchange between bound electrons

Two electrons in Dirac orbitals of one real local potential exchange a photon; Feynman and Coulomb gauge are compared in atomic units. cc is the speed of light, kk the photon wave number, d1 and d2 the electrons' energy gains (on shell, d1·d2 = −cc²·kk²). r12 is the electron distance, here √((x − y)² + 1), for positions x, y along parallel lines one unit apart. gt = (cos(kk·r12) − 1)/(kk²·r12) is the Breit interaction's retardation function.

At wave-vector magnitude q, the Fourier transforms of 1/r12, cos(kk·r12)/r12 and gt are taken as 4π/q², 4π/(q² − kk²) and gq = 4π/(q²(q² − kk²)). Charge conservation, taken as given, makes the longitudinal transition currents (divided by cc) d1/(cc·q) and −d2/(cc·q) times the respective transition densities. Fq is the Feynman-gauge kernel of the charge and longitudinal-current terms together, per unit product of the densities.
-/

open Real

namespace FeynmanAndCoulombGaugeKernelsFor

/-- At the distance r12 = √((x − y)² + 1), the instantaneous Coulomb interaction 1/r12 minus the retarded interaction cos(kk·r12)/r12 equals −kk² times the retardation function gt. -/
theorem coulomb_minus_retarded_interaction (x y kk r12 gt : ℝ) (hx : 0 < x) (hy : 0 < y) (hkk : 0 < kk) (hne : kk ^ 2 * r12 ≠ 0)
    (hne1 : r12 ≠ 0) (er12 : r12 = √((x - y) ^ 2 + 1))
    (egt : gt = (cos (kk * r12) - 1) / (kk ^ 2 * r12)) :
    1 / r12 - cos (kk * r12) / r12 = (-kk ^ 2) * gt := by
  subst egt er12
  field_simp
  ring

/-- Away from the pole q = kk, the retarded kernel 4π/(q² − kk²) minus the Coulomb kernel 4π/q², divided by kk², equals gq. -/
theorem retardation_kernel_from_kernel_difference (q kk gq : ℝ) (hq : 0 < q) (hkk : 0 < kk) (hne : q ^ 2 * (q ^ 2 - kk ^ 2) ≠ 0)
    (hne1 : q ^ 2 - kk ^ 2 ≠ 0) (egq : gq = 4 * π / (q ^ 2 * (q ^ 2 - kk ^ 2))) :
    (4 * π / (q ^ 2 - kk ^ 2) - 4 * π / q ^ 2) / kk ^ 2 = gq := by
  subst egq
  field_simp
  ring

/-- For any energy transfers d1, d2 and for q ≠ kk, the Coulomb kernel 4π/q² minus the Feynman-gauge charge and longitudinal-current kernel Fq equals −(kk² + d1·d2/cc²)·gq. -/
theorem gauge_kernel_difference_for_arbitrary_energy_transfers (q kk cc d1 d2 Fq gq : ℝ) (hq : 0 < q) (hkk : 0 < kk) (hcc : 0 < cc)
    (hne : q ^ 2 - kk ^ 2 ≠ 0) (hne1 : q ^ 2 * (q ^ 2 - kk ^ 2) ≠ 0)
    (eFq : Fq = 4 * π * (1 - d1 / (cc * q) * ((-d2) / (cc * q))) / (q ^ 2 - kk ^ 2))
    (egq : gq = 4 * π / (q ^ 2 * (q ^ 2 - kk ^ 2))) :
    4 * π / q ^ 2 - Fq = (-(kk ^ 2 + d1 * d2 / cc ^ 2)) * gq := by
  subst egq eFq
  field_simp
  ring

/-- For the on-shell energy transfers cc·kk and −cc·kk and for q ≠ kk, the Feynman-gauge charge and longitudinal-current terms together equal the instantaneous Coulomb kernel 4π/q². -/
theorem on_shell_charge_and_longitudinal_kernel_eq_coulomb (q kk cc : ℝ) (hq : 0 < q) (hkk : 0 < kk) (hcc : 0 < cc) (hne : q ^ 2 - kk ^ 2 ≠ 0) :
    4 * π * (1 - cc * kk / (cc * q) * ((-((-cc) * kk)) / (cc * q))) / (q ^ 2 - kk ^ 2) = 4 * π / q ^ 2 := by
  field_simp

end FeynmanAndCoulombGaugeKernelsFor
